import Mathlib

/-!
# Quasi-steady undercut of a buried layer in a vapour etch

A vapour etches a buried layer sideways (for example, XeF₂ on silicon), leaving a straight channel with inert walls. The reactant diffuses by Fick's law with constant coefficient D and is consumed at the front by a first-order reaction with rate constant k (a speed). Its number density at the mouth is held at c0. Gas storage in the channel is neglected (quasi-steady approximation).

Here x is distance from the mouth, L the channel length, t time, Nd the number density of formula units in the solid, b the gas molecules consumed per formula unit, and tau the time in units of b·Nd·D/(c0·k²).

The theorems take these expressions as given: the density profile c(x) = c0·(1 − k·x/(D + k·L)), the flux towards the front Jq = c0/(L/D + 1/k), and the undercut at time t, Lq = (D/k)·(√(1 + 2·c0·k²·t/(b·Nd·D)) − 1).
-/

open Real

namespace QuasiSteadyUndercutOfABuried

/-- At the mouth, x = 0, the linear density profile takes the reservoir value c0. -/
theorem profile_at_mouth_eq_reservoir_density (L D k c0 : ℝ) (hL : 0 < L) (hD : 0 < D) (hk : 0 < k) (hc0 : 0 < c0) :
    c0 * (1 - k * 0 / (D + k * L)) = c0 := by
  ring

/-- At the etch front, x = L, the linear density profile takes the value c0/(1 + k·L/D). -/
theorem profile_at_etch_front (L D k c0 : ℝ) (hL : 0 < L) (hD : 0 < D) (hk : 0 < k) (hc0 : 0 < c0) :
    c0 * (1 - k * L / (D + k * L)) = c0 / (1 + k * L / D) := by
  field_simp
  ring

/-- The diffusive flux −D·dc/dx of the linear profile equals Jq = c0/(L/D + 1/k), independently of the position x. -/
theorem fick_flux_of_profile_eq_quasi_steady_flux (x L D k c0 Jq : ℝ) (hx : 0 < x) (hL : 0 < L) (hD : 0 < D) (hk : 0 < k) (hc0 : 0 < c0)
    (eJq : Jq = c0 / (L / D + 1 / k)) :
    (-D) * deriv (fun x ↦ c0 * (1 - k * x / (D + k * L))) x = Jq := by
  subst eJq
  have hder : HasDerivAt (fun x ↦ c0 * (1 - k * x / (D + k * L))) _ x :=
    ((((hasDerivAt_id' _).const_mul k).div_const (D + k * L)).const_sub 1).const_mul c0
  rw [hder.deriv]
  field_simp
  ring

/-- For the linear profile, the rate k·c(L) at which the front consumes reactant per unit area equals the flux Jq. -/
theorem consumption_at_front_eq_quasi_steady_flux (L D k c0 Jq : ℝ) (hL : 0 < L) (hD : 0 < D) (hk : 0 < k) (hc0 : 0 < c0)
    (eJq : Jq = c0 / (L / D + 1 / k)) :
    k * (c0 * (1 - k * L / (D + k * L))) = Jq := by
  subst eJq
  field_simp
  ring

/-- For t > 0, the time derivative of the undercut Lq equals c0/(b·Nd) divided by Lq/D + 1/k, the sum of the transport and reaction resistances. -/
theorem undercut_satisfies_front_speed_equation (t D k c0 b Nd Lq : ℝ) (ht : 0 < t) (hD : 0 < D) (hk : 0 < k) (hc0 : 0 < c0) (hb : 0 < b)
    (hNd : 0 < Nd) (hne : Lq / D + 1 / k ≠ 0)
    (eLq : Lq = D / k * (√(1 + 2 * c0 * k ^ 2 * t / (b * Nd * D)) - 1)) :
    deriv (fun t ↦ D / k * (√(1 + 2 * c0 * k ^ 2 * t / (b * Nd * D)) - 1)) t = c0 / (b * Nd) / (Lq / D + 1 / k) := by
  subst eLq
  have hder : HasDerivAt (fun t ↦ D / k * (√(1 + 2 * c0 * k ^ 2 * t / (b * Nd * D)) - 1)) _ t :=
    ((((((hasDerivAt_id' _).const_mul (2 * c0 * k ^ 2)).div_const (b * Nd * D)).const_add 1).sqrt (by positivity)).sub_const 1).const_mul (D / k)
  rw [hder.deriv]
  grind

/-- At the time t = tau·b·Nd·D/(c0·k²), the undercut equals (D/k)·(√(1 + 2·tau) − 1). -/
theorem undercut_in_scaled_time (D k c0 b Nd tau : ℝ) (hD : 0 < D) (hk : 0 < k) (hc0 : 0 < c0) (hb : 0 < b)
    (hNd : 0 < Nd) (htau : 0 < tau) :
    D / k * (√(1 + 2 * c0 * k ^ 2 * (tau * b * Nd * D / (c0 * k ^ 2)) / (b * Nd * D)) - 1) = D / k * (√(1 + 2 * tau) - 1) := by
  field_simp

/-- At fixed L, D and c0, the logarithmic derivative of the flux with respect to the rate constant, (k/Jq)·∂Jq/∂k, equals 1/(1 + k·L/D). -/
theorem flux_sensitivity_to_rate_constant (L D k c0 Jq : ℝ) (hL : 0 < L) (hD : 0 < D) (hk : 0 < k) (hc0 : 0 < c0)
    (eJq : Jq = c0 / (L / D + 1 / k)) :
    k * deriv (fun k ↦ c0 / (L / D + 1 / k)) k / Jq = 1 / (1 + k * L / D) := by
  subst eJq
  have hder : HasDerivAt (fun k ↦ c0 / (L / D + 1 / k)) _ k :=
    (hasDerivAt_const _ c0).fun_div (((hasDerivAt_const _ 1).fun_div (hasDerivAt_id' _) (by positivity)).const_add (L / D)) (by positivity)
  rw [hder.deriv]
  field_simp
  ring

/-- At fixed L, k and c0, the logarithmic derivative of the flux with respect to the diffusion coefficient, (D/Jq)·∂Jq/∂D, equals (k·L/D)/(1 + k·L/D). -/
theorem flux_sensitivity_to_diffusion_coefficient (L D k c0 Jq : ℝ) (hL : 0 < L) (hD : 0 < D) (hk : 0 < k) (hc0 : 0 < c0)
    (eJq : Jq = c0 / (L / D + 1 / k)) :
    D * deriv (fun D ↦ c0 / (L / D + 1 / k)) D / Jq = k * L / D / (1 + k * L / D) := by
  subst eJq
  have hder : HasDerivAt (fun D ↦ c0 / (L / D + 1 / k)) _ D :=
    (hasDerivAt_const _ c0).fun_div (((hasDerivAt_const _ L).fun_div (hasDerivAt_id' _) (by positivity)).add_const (1 / k)) (by positivity)
  rw [hder.deriv]
  field_simp
  ring

end QuasiSteadyUndercutOfABuried
